import Mathlib

/-!
# Friction and Salt Flux in a Concentrated Electrolyte

One salt, fully dissociated into nup cations and num anions per formula unit, is dissolved in a neutral solvent at uniform temperature and pressure. The molar concentrations are cs for the salt, c0s for the solvent and cT for all ions and solvent together. RTs is the gas constant times the temperature.

Stefan–Maxwell friction is assumed: the coefficients Kp0 (cation–solvent) and Km0 (anion–solvent) are RTs times the concentrations of the two species, divided by cT and by their binary diffusivity, Dp or Dm. Dsal is the salt diffusivity, (nup + num)/(nup/Dp + num/Dm).

In the second theorem no current flows, so both ions move at the velocity up. The solvent velocity is u0, and phi is the volume fraction of the salt, its concentration times its partial molar volume.
-/

open Real

namespace FrictionAndSaltFluxInA

/-- The cation–solvent and anion–solvent friction coefficients add up to (nup + num)·RTs·cs·c0s/(cT·Dsal), so the salt diffusivity alone replaces the two binary diffusivities in their sum. -/
theorem total_ion_solvent_friction_from_salt_diffusivity (cs c0s RTs Dp Dm nup num Dsal cT Km0 Kp0 : ℝ) (hcs : 0 < cs) (hc0s : 0 < c0s)
    (hRTs : 0 < RTs) (hDp : 0 < Dp) (hDm : 0 < Dm) (hnup : 0 < nup) (hnum : 0 < num)
    (eDsal : Dsal = (nup + num) / (nup / Dp + num / Dm)) (ecT : cT = (nup + num) * cs + c0s)
    (eKm0 : Km0 = RTs * num * cs * c0s / (cT * Dm))
    (eKp0 : Kp0 = RTs * nup * cs * c0s / (cT * Dp)) :
    Kp0 + Km0 = (nup + num) * RTs * cs * c0s / (cT * Dsal) := by
  subst eKp0 eKm0 ecT eDsal
  field_simp

/-- At zero current, the salt flux relative to the volume-average velocity equals the salt flux relative to the solvent times the solvent's volume fraction, 1 − phi. -/
theorem salt_flux_relative_to_volume_average_velocity (cs up u0 phi : ℝ) (hcs : 0 < cs) :
    cs * (up - (phi * up + (1 - phi) * u0)) = (1 - phi) * cs * (up - u0) := by
  ring

end FrictionAndSaltFluxInA
